import Mathlib

/-!
# Ham reduction factor of an orbital triplet coupled to an e vibration: two algebraic steps

An isolated orbital triplet at a cubic site couples linearly, with strength V, to a harmonic, doubly degenerate e vibration of effective mass mu and angular frequency om; hb is ħ. Each orbital state has its own displaced oscillator well, lowered by the Jahn–Teller energy E_JT = V²/(2·mu·om²). Two well centres are a distance d = √3·V/(mu·om²) apart (V > 0), and each coordinate has zero-point variance σ² = hb/(2·mu·om). The Ham factor γ, which reduces off-diagonal orbital operators, is the overlap of the Gaussian ground states of two wells, γ = exp(−d²/(8σ²)). These expressions are taken as given; the theorems are algebraic steps concerning the exponents. In the first, x is one component of the dimensionless vibrational coordinate, measured in units of √(hb/(mu·om)), and the two wells are centred at −a and −b along that component.
-/

open Real

namespace HamReductionFactorOfAnOrbital

/-- Along one coordinate, the sum of the negated exponents of two oscillator Gaussians centred at −a and −b equals the squared distance of x from their midpoint plus a quarter of the squared separation of the centres. -/
theorem gaussian_exponents_combine_about_midpoint (x a b : ℝ) :
    (x + a) ^ 2 / 2 + (x + b) ^ 2 / 2 = (x + (a + b) / 2) ^ 2 + (a - b) ^ 2 / 4 := by
  ring

/-- For positive V, mu, om and hb, the squared distance between the wells divided by eight times the zero-point variance, d²/(8σ²), equals 3·E_JT/(2·hb·om). -/
theorem overlap_exponent_in_terms_of_jahn_teller_energy (V mu om hb : ℝ) (hV : 0 < V) (hmu : 0 < mu) (hom : 0 < om) (hhb : 0 < hb) :
    (√3 * V / (mu * om ^ 2)) ^ 2 / (8 * hb / (2 * mu * om)) = 3 * (V ^ 2 / (2 * mu * om ^ 2)) / (2 * hb * om) := by
  field_simp
  rw [Real.sq_sqrt (by positivity)]
  ring

end HamReductionFactorOfAnOrbital
